import Mathlib

/-!
# Worst-case ratio of last to first clearing time in a fluorine chamber clean

A fluorine clean removes amorphous silicon from a chamber. Removal starts everywhere at once, and a spot of thickness h thins at its own constant rate R, clearing at time h/R. Thickness lies within h₀(1±a) and rate within R₀(1±b), in any pairing; h₀ and R₀ are nominal values, and the relative spreads a and b lie between 0 and 1. The worst-case ratio of last to first clearing time is ρ = (1+a)(1+b)/((1−a)(1−b)); the linear rule estimates it as 1+2(a+b). On a rectangular surface with scaled coordinates −1 ≤ x,y ≤ 1, xi = x²+y²−1 runs from −1 at the centre to 1 at the corners. In the theorem on the slope of ρ, z scales both spreads. In the last theorem, z is one spread; halving it divides ρ by G(z) = f(z)/f(z/2), where f(z) = (1+z)/(1−z).
-/

open Real

namespace WorstCaseRatioOfLastTo

/-- The worst-case extra time after the first spot clears, as a multiple of the first clearing time, is ρ − 1 = 2(a+b)/((1−a)(1−b)). -/
theorem worst_case_extra_time_fraction (a b : ℝ) (ha : 0 < a) (hb : 0 < b) (hne : (1 - a) * (1 - b) ≠ 0) :
    (1 + a) * (1 + b) / ((1 - a) * (1 - b)) - 1 = 2 * (a + b) / ((1 - a) * (1 - b)) := by
  grind

/-- For thickness h₀(1+a·xi) and rate R₀(1−b·xi), the clearing time in units of h₀/R₀ has derivative (a+b)/(1−b·xi)² with respect to xi, at points with xi > 0 and nonzero rate. -/
theorem clearing_time_slope_thick_slow_corners (a b xi : ℝ) (ha : 0 < a) (hb : 0 < b) (hxi : 0 < xi) (hne : 1 - b * xi ≠ 0)
    (hne1 : (1 - b * xi) ^ 2 ≠ 0) :
    deriv (fun xi ↦ (1 + a * xi) / (1 - b * xi)) xi = (a + b) / (1 - b * xi) ^ 2 := by
  have hder : HasDerivAt (fun xi ↦ (1 + a * xi) / (1 - b * xi)) _ xi :=
    (((hasDerivAt_id' _).const_mul a).const_add 1).fun_div (((hasDerivAt_id' _).const_mul b).const_sub 1) hne
  rw [hder.deriv]
  ring

/-- For thickness h₀(1+a·xi) and rate R₀(1+b·xi), the clearing time in units of h₀/R₀ has derivative (a−b)/(1+b·xi)² with respect to xi, at points with xi > 0. -/
theorem clearing_time_slope_thick_fast_corners (a b xi : ℝ) (ha : 0 < a) (hb : 0 < b) (hxi : 0 < xi) :
    deriv (fun xi ↦ (1 + a * xi) / (1 + b * xi)) xi = (a - b) / (1 + b * xi) ^ 2 := by
  have hder : HasDerivAt (fun xi ↦ (1 + a * xi) / (1 + b * xi)) _ xi :=
    (((hasDerivAt_id' _).const_mul a).const_add 1).fun_div (((hasDerivAt_id' _).const_mul b).const_add 1) (by positivity)
  rw [hder.deriv]
  ring

/-- With spreads z·a and z·b, the worst-case ratio has derivative 2(a+b) with respect to z at z = 0. This is the first-order term of the linear rule. -/
theorem worst_case_ratio_slope_at_zero_spread (a b : ℝ) (ha : 0 < a) (hb : 0 < b) (hne : (1 - 0 * a) * (1 - 0 * b) ≠ 0) :
    deriv (fun z ↦ (1 + z * a) * (1 + z * b) / ((1 - z * a) * (1 - z * b))) 0 = 2 * (a + b) := by
  have hder : HasDerivAt (fun z ↦ (1 + z * a) * (1 + z * b) / ((1 - z * a) * (1 - z * b))) _ 0 :=
    ((((hasDerivAt_id' _).mul_const a).const_add 1).fun_mul (((hasDerivAt_id' _).mul_const b).const_add 1)).fun_div ((((hasDerivAt_id' _).mul_const a).const_sub 1).fun_mul (((hasDerivAt_id' _).mul_const b).const_sub 1)) (by positivity)
  rw [hder.deriv]
  ring

/-- The worst-case ratio ρ minus the linear estimate 1+2(a+b) equals 2(a+b)(a+b−ab)/((1−a)(1−b)). -/
theorem worst_case_ratio_minus_linear_rule (a b : ℝ) (ha : 0 < a) (hb : 0 < b) (hne : (1 - a) * (1 - b) ≠ 0) :
    (1 + a) * (1 + b) / ((1 - a) * (1 - b)) - 1 - 2 * (a + b) = 2 * (a + b) * (a + b - a * b) / ((1 - a) * (1 - b)) := by
  grind

/-- The expression 2/(1−z²) − 4/(4−z²), which arises as the derivative of ln G with respect to the spread z, equals the single fraction 2(2+z²)/((1−z²)(4−z²)). -/
theorem halving_gain_log_slope_terms_as_one_fraction (z : ℝ) (hz : 0 < z) (hne : 1 - z ^ 2 ≠ 0) (hne1 : 4 - z ^ 2 ≠ 0)
    (hne2 : (1 - z ^ 2) * (4 - z ^ 2) ≠ 0) :
    2 / (1 - z ^ 2) - 4 / (4 - z ^ 2) = 2 * (2 + z ^ 2) / ((1 - z ^ 2) * (4 - z ^ 2)) := by
  field_simp
  ring

end WorstCaseRatioOfLastTo
